import Mathlib

/-!
# Thickness and doping sensitivities of the breakdown voltage of a unipolar drift layer

A uniform n-type drift layer of thickness Lw, donor density N, permittivity ε and constant mobility μ lies between a blocking junction and an n⁺ substrate. In the one-dimensional depletion approximation the field falls with slope slp = qN/ε (q: elementary charge). Breakdown occurs when the peak field reaches the constant Fc. With u = slp·Lw/Fc, the breakdown voltage is V = Fc·Lw − slp·Lw²/2 for u ≤ 1 (punch-through) and V = Fc²/(2·slp) for u ≥ 1. These formulas are taken as given. The sensitivities are S_N = ∂lnV/∂ln(slp) and S_W = ∂lnV/∂ln(Lw). The on-resistance times area, R = Lw/(qμN), has the normalised form r = RμεFc³/V² = (Lw/slp)·Fc³/V², least at u = 2/3. Relative excesses a and b multiply Lw by 1+a and N by 1+b; u then refers to the nominal design, whose breakdown voltage is V₀.
-/

open Real

namespace ThicknessAndDopingSensitivitiesOfThe

/-- For the punch-through voltage Fc·Lw − slp·Lw²/2, the doping sensitivity at slp = u·Fc/Lw is S_N = −u/(2 − u). -/
theorem doping_sensitivity_punch_through (Lw Fc u : ℝ) (hLw : 0 < Lw) (hFc : 0 < Fc) (hu : 0 < u)
    (hne : Fc * Lw - u * Fc / Lw * Lw ^ 2 / 2 ≠ 0) (hne1 : 2 - u ≠ 0) :
    u * Fc / Lw * deriv (fun slp ↦ Fc * Lw - slp * Lw ^ 2 / 2) (u * Fc / Lw) / (Fc * Lw - u * Fc / Lw * Lw ^ 2 / 2) = (-u) / (2 - u) := by
  have hder : HasDerivAt (fun slp ↦ Fc * Lw - slp * Lw ^ 2 / 2) _ (u * Fc / Lw) :=
    (((hasDerivAt_id' _).mul_const (Lw ^ 2)).div_const 2).const_sub (Fc * Lw)
  rw [hder.deriv]
  field_simp

/-- The punch-through expressions S_W = 2(1 − u)/(2 − u) and S_N = −u/(2 − u) satisfy S_W − S_N = 1. -/
theorem punch_through_sensitivities_differ_by_one (u : ℝ) (hu : 0 < u) (hne : 2 - u ≠ 0) :
    2 * (1 - u) / (2 - u) + u / (2 - u) = 1 := by
  field_simp
  ring

/-- For the non-punch-through voltage Fc²/(2·slp), the doping sensitivity is S_N = −1. -/
theorem doping_sensitivity_non_punch_through (slp Fc : ℝ) (hslp : 0 < slp) (hFc : 0 < Fc) :
    slp * deriv (fun slp ↦ Fc ^ 2 / (2 * slp)) slp / (Fc ^ 2 / (2 * slp)) = -1 := by
  have hder : HasDerivAt (fun slp ↦ Fc ^ 2 / (2 * slp)) _ slp :=
    (hasDerivAt_const _ (Fc ^ 2)).fun_div ((hasDerivAt_id' _).const_mul 2) (by positivity)
  rw [hder.deriv]
  field_simp
  ring

/-- With the punch-through voltage and slp = u·Fc/Lw, the normalised resistance is r = 1/[u(1 − u/2)²]. -/
theorem normalised_resistance_punch_through (Lw Fc u : ℝ) (hLw : 0 < Lw) (hFc : 0 < Fc) (hu : 0 < u)
    (hne : (Fc * Lw - u * Fc / Lw * Lw ^ 2 / 2) ^ 2 ≠ 0) (hne1 : u * (1 - u / 2) ^ 2 ≠ 0) :
    Lw / (u * Fc / Lw) * Fc ^ 3 / (Fc * Lw - u * Fc / Lw * Lw ^ 2 / 2) ^ 2 = 1 / (u * (1 - u / 2) ^ 2) := by
  field_simp

/-- The punch-through expressions for the two sensitivities add up to S_W + S_N = (2 − 3u)/(2 − u). -/
theorem sum_of_punch_through_sensitivities (u : ℝ) (hu : 0 < u) (hne : 2 - u ≠ 0) :
    2 * (1 - u) / (2 - u) - u / (2 - u) = (2 - 3 * u) / (2 - u) := by
  ring

/-- With the non-punch-through voltage, the normalised resistance is r = 4·slp·Lw/Fc, that is, 4u. -/
theorem normalised_resistance_non_punch_through (slp Lw Fc : ℝ) (hslp : 0 < slp) (hLw : 0 < Lw) (hFc : 0 < Fc) :
    Lw / slp * Fc ^ 3 / (Fc ^ 2 / (2 * slp)) ^ 2 = 4 * slp * Lw / Fc := by
  field_simp
  ring

/-- The polynomial 4u(1 − u/2)² − 1, whose vanishing expresses that a punch-through design has the same normalised resistance r = 4 as the design u = 1, factorises as (u − 1)(u² − 3u + 1). -/
theorem equal_resistance_condition_factorises (u : ℝ) (hu : 0 < u) :
    4 * u * (1 - u / 2) ^ 2 - 1 = (u - 1) * (u ^ 2 - 3 * u + 1) := by
  ring

/-- For positive excesses a and b, with the punch-through formula used for both the nominal and the actual layer, V/V₀ = 1 + S_W·a + S_N·(b + a² + 2ab + a²b) exactly. Here S_W = 2(1 − u)/(2 − u) and S_N = −u/(2 − u). -/
theorem voltage_ratio_for_finite_thickness_and_doping_excess (u a b : ℝ) (hu : 0 < u) (ha : 0 < a) (hb : 0 < b) (hne : 1 - u / 2 ≠ 0)
    (hne1 : 2 - u ≠ 0) :
    (1 + a) * (1 - u * (1 + a) * (1 + b) / 2) / (1 - u / 2) = 1 + 2 * (1 - u) / (2 - u) * a - u / (2 - u) * (b + a ^ 2 + 2 * a * b + a ^ 2 * b) := by
  field_simp
  ring

/-- For the nominal design u = 2/3 with a thickness excess a > 0 alone, the punch-through formula gives V/V₀ = 1 + a/2 − a²/2. -/
theorem voltage_ratio_at_optimum_thickness_excess (a : ℝ) (ha : 0 < a) :
    (1 + a) * (1 - (1 + a) / 3) / (2 / 3) = 1 + a / 2 - a ^ 2 / 2 := by
  ring

/-- For the nominal design u = 2/3 with a doping excess b > 0 alone, the punch-through formula gives V/V₀ = 1 − b/2. -/
theorem voltage_ratio_at_optimum_doping_excess_punch_through (b : ℝ) (hb : 0 < b) :
    (1 - (1 + b) / 3) / (2 / 3) = 1 - b / 2 := by
  ring

/-- For the nominal design u = 2/3 with a doping excess b > 0 alone, the non-punch-through formula for the actual layer gives V/V₀ = 9/[8(1 + b)]. -/
theorem voltage_ratio_at_optimum_doping_excess_non_punch_through (b : ℝ) (hb : 0 < b) :
    1 / (2 * (2 / 3) * (1 + b)) / (2 / 3) = 9 / (8 * (1 + b)) := by
  field_simp
  ring

/-- For the nominal design u = 2/3 with equal thickness and doping excesses a = b > 0, the punch-through formula gives V/V₀ = 1 − 3a²/2 − a³/2, with no term linear in a. -/
theorem voltage_ratio_at_optimum_equal_excesses (a : ℝ) (ha : 0 < a) :
    (1 + a) * (1 - (1 + a) ^ 2 / 3) / (2 / 3) = 1 - 3 * a ^ 2 / 2 - a ^ 3 / 2 := by
  ring

end ThicknessAndDopingSensitivitiesOfThe
